import Mathlib

/-!
# Potential profile in a semiconductor film with a uniform density of deep states

A semiconductor film lies on a gate insulator, and its back surface is isolated, so no field leaves it. The deep states have a constant density g per volume and energy and are in equilibrium with one Fermi level. The film is neutral at flat band, and the charge of free electrons is neglected. The potential, measured from flat band and divided by its value at the insulator interface, is then cosh((D − x)/L)/cosh(D/L). Here x is the distance from the interface into the film, D is the film thickness, and L = √(ε/(q²g)) is the screening length, with the film's permittivity ε and the elementary charge q. In units of L, the distance is s = x/L and the thickness is z = D/L, and the same profile reads cosh(z − s)/cosh z.
-/

open Real

namespace PotentialProfileInASemiconductorFilm

/-- The derivative of the normalized potential with respect to the scaled distance s is zero at the back surface, s = z. -/
theorem potential_slope_zero_at_back_surface (z : ℝ) (hz : 0 < z) :
    deriv (fun s ↦ cosh (z - s) / cosh z) z = 0 := by
  have hder : HasDerivAt (fun s ↦ cosh (z - s) / cosh z) _ z :=
    ((hasDerivAt_id' _).const_sub z).cosh.div_const (cosh z)
  rw [hder.deriv]
  norm_num

/-- At the insulator interface, x = 0, the negative derivative of the normalized potential with respect to x equals tanh(D/L)/L. -/
theorem neg_potential_slope_at_insulator_interface (D L : ℝ) (hD : 0 < D) (hL : 0 < L) :
    -deriv (fun x ↦ cosh ((D - x) / L) / cosh (D / L)) 0 = tanh (D / L) / L := by
  have hder : HasDerivAt (fun x ↦ cosh ((D - x) / L) / cosh (D / L)) _ 0 :=
    (((hasDerivAt_id' _).const_sub D).div_const L).cosh.div_const (cosh (D / L))
  rw [hder.deriv]
  simp only [Real.sinh_eq, Real.cosh_eq, Real.tanh_eq_sinh_div_cosh]
  field_simp
  ring

end PotentialProfileInASemiconductorFilm
